import Mathlib

/-!
# Saturation of the HF dose in Al₂O₃ atomic layer etching

HF modifies the surface sites of Al₂O₃, and a removal step then etches the modified material. Each site takes up one HF molecule. A molecule arriving at an unmodified site reacts with probability s, and modified sites stay modified until removal. The etch per cycle is proportional to the modified fraction at the end of the dose.

The number of sites per unit area is g. At time t after the start of a dose, the HF flux is f·(1 − exp(−t/b)), with final value f and rise time constant b. The exposure up to t (arrived molecules per unit area) is dose, and the modified fraction is cov.

For a dose on a fully unmodified surface, q is the unmodified fraction left after a single exposure. In repeated cycles, r is the fraction of modified sites cleared by each removal step, u the factor by which each dose multiplies the unmodified fraction, and steady the modified fraction at the end of a dose in the steady state.
-/

open Real

namespace SaturationOfTheHfDoseIn

/-- For the flux f·(1 − exp(−t/b)), the modified fraction 1 − exp(−s·dose/g) changes in time at the rate s·flux·(1 − cov)/g. -/
theorem modified_fraction_satisfies_rate_equation_for_rising_flux (s g f t b dose cov : ℝ) (hs : 0 < s) (hg : 0 < g) (hf : 0 < f) (ht : 0 < t) (hb : 0 < b)
    (edose : dose = f * (t - b * (1 - exp ((-t) / b))))
    (ecov : cov = 1 - exp ((-s) * dose / g)) :
    deriv (fun t ↦ 1 - exp ((-s) * (f * (t - b * (1 - exp ((-t) / b)))) / g)) t = s * f * (1 - exp ((-t) / b)) * (1 - cov) / g := by
  subst ecov edose
  have hder : HasDerivAt (fun t ↦ 1 - exp ((-s) * (f * (t - b * (1 - exp ((-t) / b)))) / g)) _ t :=
    (((((hasDerivAt_id' _).fun_sub ((((hasDerivAt_id' _).fun_neg.div_const b).exp.const_sub 1).const_mul b)).const_mul f).const_mul (-s)).div_const g).exp.const_sub 1
  rw [hder.deriv]
  field_simp
  ring

/-- Let E₁ = 1 − q and E₂ = 1 − q² be the etch per cycle at a single and a double exposure, in units of the saturation value. Then E₁²/(2E₁ − E₂) equals 1, the saturation value in these units. -/
theorem saturation_etch_from_single_and_double_exposure (q : ℝ) (hq : 0 < q) (hne : 2 * (1 - q) - (1 - q ^ 2) ≠ 0) :
    (1 - q) ^ 2 / (2 * (1 - q) - (1 - q ^ 2)) = 1 := by
  grind

/-- The modified fraction (1 − u)/(1 − (1 − r)·u) at the end of a dose returns to the same value after a removal step that clears the fraction r of the modified sites and a further dose. -/
theorem steady_modified_fraction_reproduced_by_next_cycle (r u steady : ℝ) (hr : 0 < r) (hu : 0 < u) (hne : 1 - (1 - r) * u ≠ 0)
    (esteady : steady = (1 - u) / (1 - (1 - r) * u)) :
    1 - (1 - (1 - r) * steady) * u = steady := by
  subst esteady
  field_simp
  ring

end SaturationOfTheHfDoseIn
